import Mathlib

/-!
# First-order relativistic shifts of hydrogenic and penetrating valence levels

An electron moves in a fixed central potential; units are atomic and shifts are first order in (Zα)². Zs is the nuclear charge Z, a the fine-structure constant α, n the principal quantum number, l the orbital angular momentum, and k = j + ½. Quantum numbers are treated as real. The nonrelativistic hydrogenic level is −Z²/(2n²).

A penetrating valence electron has energy −za²/(2ν²), where za is the charge outside the core and nu = ν is n minus an energy-independent quantum defect. Near the nucleus, neglecting this energy, its radial function is u = A√r J₂ₗ₊₁(√(8Zr)); WKB normalisation makes A² twice the level spacing. Assuming this inner function determines the averages, the mass–velocity and spin–orbit terms give, for l ≥ 1, the shift −(Zα)²A²[1 − ⟨l·s⟩/(l(l+1))]/(2(2l+1)), with s the spin. The theorems check algebra and calculus steps of this derivation.
-/

open Real

namespace FirstOrderRelativisticShiftsOfHydrogenic

/-- With ε⁰ = −Z²/(2n²), the hydrogenic fine-structure expression −(Zα)²Z²/(2n³) · (1/k − 3/(4n)) equals −(Zα)²/(2k) · dε⁰/dn + (3/2)α²(ε⁰)². -/
theorem hydrogenic_shift_via_level_spacing (n k Zs a : ℝ) (hn : 0 < n) (hk : 0 < k) (hZs : 0 < Zs) (ha : 0 < a) :
    (-(Zs * a) ^ 2) / (2 * k) * deriv (fun n ↦ (-Zs ^ 2) / (2 * n ^ 2)) n + 3 / 2 * a ^ 2 * (Zs ^ 2 / (2 * n ^ 2)) ^ 2 = (-(Zs * a) ^ 2) * Zs ^ 2 / (2 * n ^ 3) * (1 / k - 3 / (4 * n)) := by
  have hder : HasDerivAt (fun n ↦ (-Zs ^ 2) / (2 * n ^ 2)) _ n :=
    (hasDerivAt_const _ (-Zs ^ 2)).fun_div (((hasDerivAt_id' _).fun_pow 2).const_mul 2) (by positivity)
  rw [hder.deriv]
  field_simp
  ring

/-- Twice the derivative of the valence energy −za²/(2ν²) with respect to ν, the expression for the squared amplitude A², equals 2za²/ν³. -/
theorem twice_valence_level_spacing (nu za : ℝ) (hnu : 0 < nu) (hza : 0 < za) :
    2 * deriv (fun nu ↦ (-za ^ 2) / (2 * nu ^ 2)) nu = 2 * za ^ 2 / nu ^ 3 := by
  have hder : HasDerivAt (fun nu ↦ (-za ^ 2) / (2 * nu ^ 2)) _ nu :=
    (hasDerivAt_const _ (-za ^ 2)).fun_div (((hasDerivAt_id' _).fun_pow 2).const_mul 2) (by positivity)
  rw [hder.deriv]
  field_simp
  ring

/-- For l > 0 and λ = 2l + 1, the factor 16/(4λ(λ² − 1)), which multiplies ZA² in the average ⟨r⁻³⟩, equals 1/(l(l+1)(2l+1)). -/
theorem inverse_cube_radius_coefficient (l : ℝ) (hl : 0 < l) (hne : 4 * (2 * l + 1) * ((2 * l + 1) ^ 2 - 1) ≠ 0) :
    16 / (4 * (2 * l + 1) * ((2 * l + 1) ^ 2 - 1)) = 1 / (l * (l + 1) * (2 * l + 1)) := by
  grind

/-- For l > 0 and ⟨l·s⟩ = l/2, the value for j = l + ½, the coefficient of (Zα)²A² in the valence shift reduces to −1/(4(l+1)), which is −1/(4k) with k = l + 1. -/
theorem shift_coefficient_for_j_eq_l_plus_half (l : ℝ) (hl : 0 < l) :
    (-(1 - l / 2 / (l * (l + 1)))) / (2 * (2 * l + 1)) = (-1) / (4 * (l + 1)) := by
  field_simp
  ring

/-- For l > 0 and ⟨l·s⟩ = −(l+1)/2, the value for j = l − ½, the coefficient of (Zα)²A² in the valence shift reduces to −1/(4l), which is −1/(4k) with k = l. -/
theorem shift_coefficient_for_j_eq_l_minus_half (l : ℝ) (hl : 0 < l) :
    (-(1 + (l + 1) / 2 / (l * (l + 1)))) / (2 * (2 * l + 1)) = (-1) / (4 * l) := by
  field_simp
  ring

end FirstOrderRelativisticShiftsOfHydrogenic
